import Mathlib

/-!
# Two-magnon bound states in the spin-½ XXZ ferromagnetic chain

An infinite chain of spins ½ with spacing a has the Hamiltonian H = −J Σ (SˣSˣ + SʸSʸ + D SᶻSᶻ) over nearest neighbours, with J > 0 and D > 0. A magnon is one spin turned down in the fully polarised state, from which energies are counted; there is no magnetic field. Two magnons have total wavenumber K, and cc = cos(Ka/2). Their amplitude at a separation of r sites is ψ_r. For neighbouring magnons the Schrödinger equation reads E ψ₁ = J D ψ₁ − J cc ψ₂. The bound state, present for D > cc, has ψ_r proportional to (cc/D)^r. Unbound pairs have energies from 2J(D − cc) upwards. The last theorem adds the antiferromagnetic second-neighbour term X Σ S_j·S_{j+2}, with X > 0, and is for Ka = π.
-/

open Real

namespace TwoMagnonBoundStatesInThe

/-- The amplitudes ψ_r = (cc/D)^r satisfy the Schrödinger equation for two neighbouring magnons with the energy J(D − cc²/D). -/
theorem bound_state_satisfies_adjacent_pair_equation (J D cc : ℝ) (hJ : 0 < J) (hD : 0 < D) (hcc : 0 < cc) :
    J * D * (cc / D) - J * cc * (cc / D) ^ 2 = J * (D - cc ^ 2 / D) * (cc / D) := by
  ring

/-- The lower edge of the two-magnon continuum, 2J(D − cc), minus the bound-state energy J(D − cc²/D) equals J(D − cc)²/D. -/
theorem binding_energy_eq_edge_sub_bound_energy (J D cc : ℝ) (hJ : 0 < J) (hD : 0 < D) (hcc : 0 < cc) :
    2 * J * (D - cc) - J * (D - cc ^ 2 / D) = J * (D - cc) ^ 2 / D := by
  field_simp
  ring

/-- With the second-neighbour coupling X and at Ka = π, the continuum edge 2JD − 4X minus the bound-state energy JD − 3X − X²/(JD + X) equals (JD)²/(JD + X). -/
theorem binding_energy_with_second_neighbour_coupling (J D X : ℝ) (hJ : 0 < J) (hD : 0 < D) (hX : 0 < X) :
    2 * J * D - 4 * X - (J * D - 3 * X - X ^ 2 / (J * D + X)) = (J * D) ^ 2 / (J * D + X) := by
  field_simp
  ring

end TwoMagnonBoundStatesInThe
